import Mathlib

/-!
# The fermionic cycle recursion for three particles in three levels

Identical non-interacting fermions of one spin species are in thermal equilibrium at inverse temperature β. Their N-particle partition function Z_N^F, with Z_0^F = 1, obeys the recursion N·Z_N^F = Σ (−1)^(l−1)·Z₁(lβ)·Z_(N−l)^F, summed over l = 1, …, N. Here Z₁(lβ) is the one-particle partition function at lβ, the weight of a permutation cycle of length l, and (−1)^(l−1) is that cycle's sign.

The theorems are algebraic identities for the special case of three fermions in three levels. The positive numbers x, y, w are the Boltzmann factors exp(−βε) of the levels, ε being the level's energy. Their power sums are p1 = x + y + w = Z₁(β), p2 = x² + y² + w² = Z₁(2β) and p3 = x³ + y³ + w³ = Z₁(3β). By the Pauli principle, Z_1^F = p1, Z_2^F = xy + xw + yw and Z_3^F = xyw.
-/

open Real

namespace TheFermionicCycleRecursionForThree

/-- For three fermions in three levels, the alternating sum x·Z_2^F − x²·Z_1^F + x³ equals xyw, the weight of the only configuration, in which the level with Boltzmann factor x is occupied. -/
theorem occupied_level_weight_as_alternating_sum_three_levels (x y w p1 : ℝ) (hx : 0 < x) (hy : 0 < y) (hw : 0 < w) (ep1 : p1 = x + y + w) :
    x * (x * y + x * w + y * w) - x ^ 2 * p1 + x ^ 3 = x * y * w := by
  subst ep1
  ring

/-- For three fermions in three levels, the signed sum over cycle lengths Z₁(β)·Z_2^F − Z₁(2β)·Z_1^F + Z₁(3β) equals 3xyw, which is 3·Z_3^F. -/
theorem fermion_cycle_recursion_three_particles_three_levels (x y w p1 p2 p3 : ℝ) (hx : 0 < x) (hy : 0 < y) (hw : 0 < w) (ep1 : p1 = x + y + w)
    (ep2 : p2 = x ^ 2 + y ^ 2 + w ^ 2) (ep3 : p3 = x ^ 3 + y ^ 3 + w ^ 3) :
    p1 * (x * y + x * w + y * w) - p2 * p1 + p3 = 3 * x * y * w := by
  subst ep3 ep2 ep1
  ring

end TheFermionicCycleRecursionForThree
